import Mathlib

/-!
# Electron capacity of the Jones zone of an hcp metal

An hcp crystal has two identical atoms per primitive cell, in-plane lattice parameter al and axial lattice parameter cl. Its Jones zone is bounded by the Bragg planes {10-10}, {0002} and {10-11}, with cl/al > √3/2. Each wave vector k in the zone holds two electrons, one per spin state.

The shortest in-plane reciprocal lattice vectors have length g = 4π/(√3·al), and the reciprocal lattice has the step b = 2π/cl along the c axis. Both q and qs stand for the squared ratio b²/g² = 3·al²/(4·cl²). The number ll is the index of a reciprocal lattice vector G along the c axis, so that its axial component is ll·b.
-/

open Real

namespace ElectronCapacityOfTheJonesZone

/-- A point at height b along the c axis whose component along a shortest in-plane reciprocal lattice vector is (1 − q)g/2 satisfies the equation of a {10-11} plane. Both sides are in units of g². -/
theorem top_hexagon_edge_on_pyramidal_plane (q : ℝ) (hq : 0 < q) :
    (1 - q) / 2 + q = (1 + q) / 2 := by
  ring

/-- For a wave vector at height b along the c axis, the axial part of k·G − G²/2, in units of b², is ll − ll²/2. It differs from 1/2 by the square (ll − 1)²/2. -/
theorem axial_term_shortfall_from_half (ll : ℝ) :
    1 / 2 - (ll - ll ^ 2 / 2) = (ll - 1) ^ 2 / 2 := by
  ring

/-- The volume (√3/2)g²b of the hexagonal primitive cell of the reciprocal lattice equals (2π)³ divided by the volume (√3/2)·al²·cl of the crystal's primitive cell. -/
theorem reciprocal_cell_volume_eq_two_pi_cubed_div_cell_volume (al cl : ℝ) (hal : 0 < al) (hcl : 0 < cl) :
    √3 / 2 * (4 * π / (√3 * al)) ^ 2 * (2 * π / cl) = (2 * π) ^ 3 / (√3 / 2 * al ^ 2 * cl) := by
  field_simp
  ring

/-- The shares of the {10-10}, {0002} and {10-11} faces in the number of electrons per atom add up to 2 − q + q²/3. -/
theorem sum_of_face_shares_eq_capacity (q : ℝ) (hq : 0 < q) :
    2 / 3 * (1 + (1 - q) ^ 2 + (1 + q) * (1 - q / 2)) = 2 - q + q ^ 2 / 3 := by
  ring

/-- With qs = 3·al²/(4·cl²), the capacity 2 − qs + qs²/3 in electrons per atom becomes 2 − (3/4)(al/cl)²[1 − (1/4)(al/cl)²]. -/
theorem capacity_in_terms_of_axial_ratio (al cl qs : ℝ) (hal : 0 < al) (hcl : 0 < cl) (eqs : qs = 3 * al ^ 2 / (4 * cl ^ 2)) :
    2 - qs + qs ^ 2 / 3 = 2 - 3 / 4 * (al / cl) ^ 2 * (1 - 1 / 4 * (al / cl) ^ 2) := by
  subst eqs
  ring

end ElectronCapacityOfTheJonesZone
